import Mathlib

/-!
# Arsenic dimer and tetramer pressures at a fixed supply of atoms

An ideal gas at uniform temperature T carries arsenic only as As₂ and As₄, in equilibrium through As₄ ⇌ 2 As₂, with a prescribed number of arsenic atoms per unit volume. The partial pressures p₂ and p₄ obey the law of mass action p₂²/p₄ = Ks and the atom balance 2p₂ + 4p₄ = Ps. Here Ks is the dissociation constant, with the dimension of pressure, and Ps is the atomic supply, the pressure the arsenic would exert if every atom were a separate particle. The reduced supply is us = Ps/Ks.

Solving gives p₂ = (Ks/4)(√(1 + 4Ps/Ks) − 1) and p₄ = (Ks/16)(√(1 + 4Ps/Ks) − 1)². The fraction of atoms bound in dimers, f = 2p₂/Ps, is then 2/(1 + √(1 + 4us)). The theorems check these expressions algebraically against the law of mass action, which in terms of f reads (1 − f)/f² = us.
-/

open Real

namespace ArsenicDimerAndTetramerPressuresAt

/-- For positive Ps and Ks, the dimer pressure p₂ = (Ks/4)(√(1 + 4Ps/Ks) − 1) and the tetramer pressure p₄ = (Ks/16)(√(1 + 4Ps/Ks) − 1)², assumed nonzero, satisfy p₂²/p₄ = Ks. -/
theorem dimer_tetramer_pressures_satisfy_mass_action (Ps Ks : ℝ) (hPs : 0 < Ps) (hKs : 0 < Ks)
    (hne : Ks / 16 * (√(1 + 4 * Ps / Ks) - 1) ^ 2 ≠ 0) :
    (Ks / 4 * (√(1 + 4 * Ps / Ks) - 1)) ^ 2 / (Ks / 16 * (√(1 + 4 * Ps / Ks) - 1) ^ 2) = Ks := by
  grind

/-- For a positive reduced supply us, the fraction of atoms in dimers, f = 2/(1 + √(1 + 4us)), satisfies (1 − f)/f² = us. -/
theorem reduced_supply_from_dimer_fraction (us : ℝ) (hus : 0 < us) :
    (1 - 2 / (1 + √(1 + 4 * us))) / (2 / (1 + √(1 + 4 * us))) ^ 2 = us := by
  grind

end ArsenicDimerAndTetramerPressuresAt
